# Exact two-component Hamiltonians from BSS and X2C differ by a unitary on the positive-energy block

## Question

I run a one-electron Dirac Hamiltonian in a finite basis through two exact decoupling schemes. One is the infinite-order Barysz–Sadlej–Snijders (BSS) scheme, which starts with a free-particle transformation. The other is X2C, which builds the transformation in one step from the ratio of small to large components. The two-component matrices that come out have the same eigenvalues, but their entries differ.

I would like to see that this difference is only a change of basis among the electronic states. Let $H$ be Hermitian, and let $U_1$, $U_2$ be unitaries with $U_k^\dagger H U_k=\mathrm{diag}(h_k,g_k)$, where $h_k$ is positive definite, $g_k$ is negative definite and the block sizes match. Then $U_1^\dagger U_2$ should be block diagonal with a unitary upper block $u$, and $h_2=u^\dagger h_1u$. Can this be stated and proved in Lean 4 with Mathlib?

## Answer

Yes. The proof uses three facts: both transformations are unitary, both make $H$ block diagonal, and both put the upper block above, and the lower block below, the same energy in the gap. It never needs to know how either scheme constructs its unitary.

### Modelling choices

The index types `m` and `n` label the large and small components in an orthonormal basis, and $H$ is a complex matrix on `m ⊕ n`. The expression `fromBlocks A B C D` is the matrix with block rows $(A,B)$ and $(C,D)$, and `ᴴ` is the adjoint.

For a vector $x$, which need not be normalised, `expect A x` is $\mathrm{Re}\,(x^\dagger Ax)$. For Hermitian $A$ and $x\neq0$, the normalised expectation value is this number divided by $x^\dagger x$.

The predicate `Decouples μ H U h g` collects four conditions:

- `unitary`: $U^\dagger U=1$.
- `block`: $U^\dagger HU=\mathrm{diag}(h,g)$.
- `upper`: $\mathrm{Re}\,x^\dagger(h-\mu)x>0$ for every $x\neq0$.
- `lower`: $\mathrm{Re}\,y^\dagger(g-\mu)y<0$ for every $y\neq0$.

The real number $\mu$ is an energy in the gap, the same for both schemes. Your question is the case $\mu=0$, and `decouples_of_posDef` derives the predicate from positive definiteness of $h$ and $-g$. A general $\mu$ is useful when the rest energy has been subtracted, since bound electronic levels are then negative. Hermiticity of $H$ is not a separate hypothesis, because the argument needs only the real parts above.

### Derivation by hand

**A coupling across the gap vanishes.** Suppose $hX=Xg$, where $h$ has a positive and $g$ a negative quadratic form, in the sense of real parts. Let $x_j$ be the columns of $X$. Then

$$\mathrm{Re}\,\mathrm{tr}(X^\dagger hX)=\sum_j\mathrm{Re}\,(x_j^\dagger hx_j).$$

If $X\neq0$, some column is nonzero and the sum is strictly positive. But the intertwining relation and cyclicity of the trace also give

$$\mathrm{tr}(X^\dagger hX)=\mathrm{tr}(X^\dagger Xg)=\mathrm{tr}(XgX^\dagger).$$

The real part of the last trace is the sum of $\mathrm{Re}\,(y_i^\dagger gy_i)$ over the columns $y_i$ of $X^\dagger$, so it is at most zero. This is a contradiction, hence $X=0$.

**The two decouplings are intertwined.** Put $W=U_1^\dagger U_2$ and $D_k=\mathrm{diag}(h_k,g_k)$. Since the matrices are square and finite, $U_kU_k^\dagger=1$ as well, and

$$D_1W=U_1^\dagger HU_1U_1^\dagger U_2=U_1^\dagger HU_2=U_1^\dagger U_2U_2^\dagger HU_2=WD_2.$$

Write $W$ with block rows $(u,b)$ and $(c,v)$. The four blocks of $D_1W=WD_2$ are

$$h_1u=uh_2,\quad h_1b=bg_2,\quad g_1c=ch_2,\quad g_1v=vg_2.$$

**The off-diagonal blocks vanish.** Subtracting $\mu b$ from both sides of the second relation gives $(h_1-\mu)b=b(g_2-\mu)$. The left operator is positive and the right one negative, so $b=0$. The third relation, shifted and multiplied by $-1$, reads

$$-(g_1-\mu)\,c=c\,\bigl(-(h_2-\mu)\bigr),$$

again with a positive operator on the left and a negative one on the right, so $c=0$.

**The remaining blocks are unitary.** Now $W=\mathrm{diag}(u,v)$, and $W^\dagger W=U_2^\dagger U_1U_1^\dagger U_2=1$ gives $u^\dagger u=1$ and $v^\dagger v=1$. Multiplying $h_1u=uh_2$ by $u^\dagger$ from the left yields $h_2=u^\dagger h_1u$. In the same way $g_2=v^\dagger g_1v$.

**The projectors agree.** Let $P=\mathrm{diag}(1,0)$. From $U_2=U_1W$ and $WPW^\dagger=\mathrm{diag}(uu^\dagger,0)=P$ it follows that $U_2PU_2^\dagger=U_1PU_1^\dagger$. Both schemes select the same electronic subspace of the four-component space.

### The Lean file

```lean
import Mathlib

open Matrix
open scoped ComplexOrder

namespace TwoComponentUniqueness

noncomputable section

variable {m n : Type*} [Fintype m] [Fintype n]

/-- Real part of the quadratic form `x† A x` of an operator `A` in the unnormalised state `x`. -/
def expect (A : Matrix n n ℂ) (x : n → ℂ) : ℝ := (star x ⬝ᵥ A *ᵥ x).re

/-- The real part of the trace of `X† A X` is the sum of the quadratic form of `A` over the
columns of `X`. -/
theorem trace_eq_sum_expect (A : Matrix m m ℂ) (X : Matrix m n ℂ) :
    (Xᴴ * (A * X)).trace.re = ∑ j, expect A (fun i => X i j) := by
  rw [Matrix.trace, Complex.re_sum]
  rfl

/-- A coupling block `X` with `h X = X g` vanishes when `h` is positive and `g` is negative. -/
theorem coupling_eq_zero {h : Matrix m m ℂ} {g : Matrix n n ℂ} {X : Matrix m n ℂ}
    (hpos : ∀ x, x ≠ 0 → 0 < expect h x) (gneg : ∀ y, y ≠ 0 → expect g y < 0)
    (hX : h * X = X * g) : X = 0 := by
  by_contra hne
  obtain ⟨j, hj⟩ : ∃ j, (fun i => X i j) ≠ 0 := by
    by_contra hall
    apply hne
    apply Matrix.ext
    intro i j
    by_contra hij
    exact hall ⟨j, fun h0 => hij (congrFun h0 i)⟩
  have h0 : ∀ x, 0 ≤ expect h x := by
    intro x
    by_cases hx : x = 0
    · simp [hx, expect]
    · exact (hpos x hx).le
  have g0 : ∀ y, expect g y ≤ 0 := by
    intro y
    by_cases hy : y = 0
    · simp [hy, expect]
    · exact (gneg y hy).le
  -- the same trace, summed over columns with h and over rows with g
  have e1 := trace_eq_sum_expect h X
  have e2 := trace_eq_sum_expect g Xᴴ
  rw [hX, Matrix.trace_mul_comm, Matrix.mul_assoc] at e1
  rw [Matrix.conjTranspose_conjTranspose] at e2
  have p1 : 0 < ∑ j, expect h (fun i => X i j) :=
    Finset.sum_pos' (fun j _ => h0 _) ⟨j, Finset.mem_univ j, hpos _ hj⟩
  have p2 : ∑ i, expect g (fun j => Xᴴ j i) ≤ 0 :=
    Finset.sum_nonpos (fun i _ => g0 _)
  linarith

variable [DecidableEq m] [DecidableEq n]

/-- The unitary `U` brings `H` to the form `diag(h, g)`, with `h` above and `g` below the gap
energy `μ`. -/
structure Decouples (μ : ℝ) (H U : Matrix (m ⊕ n) (m ⊕ n) ℂ)
    (h : Matrix m m ℂ) (g : Matrix n n ℂ) : Prop where
  unitary : Uᴴ * U = 1
  block : Uᴴ * H * U = fromBlocks h 0 0 g
  upper : ∀ x, x ≠ 0 → 0 < expect (h - (μ : ℂ) • (1 : Matrix m m ℂ)) x
  lower : ∀ y, y ≠ 0 → expect (g - (μ : ℂ) • (1 : Matrix n n ℂ)) y < 0

variable {μ : ℝ} {H U₁ U₂ : Matrix (m ⊕ n) (m ⊕ n) ℂ}
  {h₁ h₂ : Matrix m m ℂ} {g₁ g₂ : Matrix n n ℂ}

/-- Two decouplings of the same Hamiltonian with the same gap energy differ by a block-diagonal
unitary `diag(u, v)`, and their blocks are related by `h₂ = u† h₁ u` and `g₂ = v† g₁ v`. -/
theorem decouplings_differ_by_block_unitary
    (d₁ : Decouples μ H U₁ h₁ g₁) (d₂ : Decouples μ H U₂ h₂ g₂) :
    ∃ (u : Matrix m m ℂ) (v : Matrix n n ℂ), uᴴ * u = 1 ∧ vᴴ * v = 1 ∧
      U₁ᴴ * U₂ = fromBlocks u 0 0 v ∧ h₂ = uᴴ * h₁ * u ∧ g₂ = vᴴ * g₁ * v := by
  have e₁ : U₁ * U₁ᴴ = 1 := mul_eq_one_comm.1 d₁.unitary
  have e₂ : U₂ * U₂ᴴ = 1 := mul_eq_one_comm.1 d₂.unitary
  -- U₁† U₂ intertwines the two decoupled Hamiltonians
  have key : fromBlocks h₁ 0 0 g₁ * (U₁ᴴ * U₂) = (U₁ᴴ * U₂) * fromBlocks h₂ 0 0 g₂ := by
    rw [← d₁.block, ← d₂.block]
    calc U₁ᴴ * H * U₁ * (U₁ᴴ * U₂) = U₁ᴴ * H * (U₁ * U₁ᴴ) * U₂ := by
          simp only [Matrix.mul_assoc]
      _ = U₁ᴴ * (U₂ * U₂ᴴ) * H * U₂ := by rw [e₁, e₂, Matrix.mul_one, Matrix.mul_one]
      _ = U₁ᴴ * U₂ * (U₂ᴴ * H * U₂) := by simp only [Matrix.mul_assoc]
  have uni : (U₁ᴴ * U₂)ᴴ * (U₁ᴴ * U₂) = 1 := by
    calc (U₁ᴴ * U₂)ᴴ * (U₁ᴴ * U₂) = U₂ᴴ * (U₁ * U₁ᴴ) * U₂ := by
          rw [Matrix.conjTranspose_mul, Matrix.conjTranspose_conjTranspose]
          simp only [Matrix.mul_assoc]
      _ = 1 := by rw [e₁, Matrix.mul_one, d₂.unitary]
  obtain ⟨u, b, c, v, hW⟩ : ∃ u b c v, U₁ᴴ * U₂ = fromBlocks u b c v :=
    ⟨_, _, _, _, (fromBlocks_toBlocks _).symm⟩
  rw [hW, fromBlocks_multiply, fromBlocks_multiply, fromBlocks_inj] at key
  simp only [Matrix.zero_mul, Matrix.mul_zero, add_zero, zero_add] at key
  obtain ⟨k11, k12, k21, k22⟩ := key
  -- the energy gap removes both off-diagonal blocks
  have hb : b = 0 := by
    apply coupling_eq_zero d₁.upper d₂.lower
    rw [Matrix.sub_mul, Matrix.mul_sub, k12, Matrix.smul_mul, Matrix.mul_smul,
      Matrix.one_mul, Matrix.mul_one]
  have hc : c = 0 := by
    apply coupling_eq_zero (h := -(g₁ - (μ : ℂ) • (1 : Matrix n n ℂ)))
      (g := -(h₂ - (μ : ℂ) • (1 : Matrix m m ℂ)))
    · intro x hx
      have := d₁.lower x hx
      simp only [expect, Matrix.neg_mulVec, dotProduct_neg, Complex.neg_re] at this ⊢
      linarith
    · intro x hx
      have := d₂.upper x hx
      simp only [expect, Matrix.neg_mulVec, dotProduct_neg, Complex.neg_re] at this ⊢
      linarith
    · rw [Matrix.neg_mul, Matrix.mul_neg, Matrix.sub_mul, Matrix.mul_sub, k21,
        Matrix.smul_mul, Matrix.mul_smul, Matrix.one_mul, Matrix.mul_one]
  subst hb hc
  rw [hW, fromBlocks_conjTranspose, fromBlocks_multiply, ← fromBlocks_one,
    fromBlocks_inj] at uni
  simp only [Matrix.conjTranspose_zero, Matrix.mul_zero, add_zero, zero_add] at uni
  obtain ⟨hu, -, -, hv⟩ := uni
  refine ⟨u, v, hu, hv, hW, ?_, ?_⟩
  · rw [Matrix.mul_assoc, k11, ← Matrix.mul_assoc, hu, Matrix.one_mul]
  · rw [Matrix.mul_assoc, k22, ← Matrix.mul_assoc, hv, Matrix.one_mul]

/-- A unitary block diagonalisation with positive definite upper block and negative definite
lower block is a decoupling with gap energy zero. -/
theorem decouples_of_posDef (hU : U₁ᴴ * U₁ = 1) (hb : U₁ᴴ * H * U₁ = fromBlocks h₁ 0 0 g₁)
    (hh : h₁.PosDef) (hg : (-g₁).PosDef) : Decouples 0 H U₁ h₁ g₁ := by
  refine ⟨hU, hb, fun x hx => ?_, fun y hy => ?_⟩
  · have := (Complex.lt_def.1 (hh.dotProduct_mulVec_pos hx)).1
    simpa [expect] using this
  · have := (Complex.lt_def.1 (hg.dotProduct_mulVec_pos hy)).1
    simpa [expect, Matrix.neg_mulVec] using this

/-- Two decouplings with the same gap energy define the same projector onto the upper-block
states in the original four-component space. -/
theorem same_positive_energy_projector
    (d₁ : Decouples μ H U₁ h₁ g₁) (d₂ : Decouples μ H U₂ h₂ g₂) :
    U₂ * fromBlocks 1 0 0 0 * U₂ᴴ = U₁ * fromBlocks 1 0 0 0 * U₁ᴴ := by
  obtain ⟨u, v, hu, -, hW, -, -⟩ := decouplings_differ_by_block_unitary d₁ d₂
  have hU : U₂ = U₁ * fromBlocks u 0 0 v := by
    rw [← hW, ← Matrix.mul_assoc, mul_eq_one_comm.1 d₁.unitary, Matrix.one_mul]
  have hP : fromBlocks u 0 0 v * fromBlocks 1 0 0 0 * (fromBlocks u 0 0 v)ᴴ
      = (fromBlocks 1 0 0 0 : Matrix (m ⊕ n) (m ⊕ n) ℂ) := by
    rw [fromBlocks_conjTranspose, fromBlocks_multiply, fromBlocks_multiply]
    simp [mul_eq_one_comm.1 hu]
  calc U₂ * fromBlocks 1 0 0 0 * U₂ᴴ
      = U₁ * (fromBlocks u 0 0 v * fromBlocks 1 0 0 0 * (fromBlocks u 0 0 v)ᴴ) * U₁ᴴ := by
        rw [hU, Matrix.conjTranspose_mul]
        simp only [Matrix.mul_assoc]
    _ = U₁ * fromBlocks 1 0 0 0 * U₁ᴴ := by rw [hP]


/-- Exchanging the two blocks of `diag(1, -1)` is unitary and keeps the Hamiltonian block
diagonal, but the exchange itself is not block diagonal. -/
theorem energy_ordering_needed [Nonempty n] :
    let S : Matrix (n ⊕ n) (n ⊕ n) ℂ := fromBlocks 0 1 1 0
    Sᴴ * S = 1 ∧ Sᴴ * fromBlocks 1 0 0 (-1) * S = fromBlocks (-1) 0 0 1 ∧
      ∀ u v : Matrix n n ℂ, S ≠ fromBlocks u 0 0 v := by
  intro S
  refine ⟨?_, ?_, ?_⟩
  · simp [S, fromBlocks_conjTranspose, fromBlocks_multiply]
  · simp [S, fromBlocks_conjTranspose, fromBlocks_multiply]
  · intro u v h
    have h1 : (1 : Matrix n n ℂ) = 0 := (fromBlocks_inj.1 h).2.1
    obtain ⟨i⟩ := ‹Nonempty n›
    have h2 := congrFun (congrFun h1 i) i
    simp at h2

/-- The two-level Hamiltonian with rows `(7, 24)` and `(24, -7)` is decoupled into `25` and `-25`
by two unitaries that differ by a phase `i` in the first column. -/
theorem decouples_witness :
    Decouples 0 (fromBlocks !![7] !![24] !![24] !![-7])
      (fromBlocks !![4/5] !![-3/5] !![3/5] !![4/5]) !![25] !![-25] ∧
    Decouples 0 (fromBlocks !![7] !![24] !![24] !![-7])
      (fromBlocks !![4/5 * Complex.I] !![-3/5] !![3/5 * Complex.I] !![4/5])
      !![25] !![-25] := by
  have pos : ∀ x : Fin 1 → ℂ, x ≠ 0 → 0 < Complex.normSq (x 0) := by
    intro x hx
    refine Complex.normSq_pos.2 (fun h => hx (funext fun i => ?_))
    rw [Subsingleton.elim i 0, h]
    rfl
  have up : ∀ x : Fin 1 → ℂ, x ≠ 0 →
      0 < expect (!![25] - ((0 : ℝ) : ℂ) • (1 : Matrix (Fin 1) (Fin 1) ℂ)) x := by
    intro x hx
    have h := pos x hx
    rw [Complex.normSq_apply] at h
    simp [expect, Matrix.mulVec, dotProduct]
    nlinarith
  have low : ∀ x : Fin 1 → ℂ, x ≠ 0 →
      expect (!![-25] - ((0 : ℝ) : ℂ) • (1 : Matrix (Fin 1) (Fin 1) ℂ)) x < 0 := by
    intro x hx
    have h := pos x hx
    rw [Complex.normSq_apply] at h
    simp [expect, Matrix.mulVec, dotProduct]
    nlinarith
  have c3 : (starRingEnd ℂ) 3 = 3 := Complex.conj_eq_iff_im.2 (by simp)
  have c4 : (starRingEnd ℂ) 4 = 4 := Complex.conj_eq_iff_im.2 (by simp)
  have c5 : (starRingEnd ℂ) 5 = 5 := Complex.conj_eq_iff_im.2 (by simp)
  refine ⟨⟨?_, ?_, up, low⟩, ⟨?_, ?_, up, low⟩⟩ <;>
  · ext i j
    rcases i with i | i <;> rcases j with j | j <;> fin_cases i <;> fin_cases j <;>
      simp [Matrix.mul_apply, Fintype.sum_sum_type] <;>
      (try ring_nf) <;> (try simp [Complex.I_sq]) <;> (try norm_num) <;>
      (simp only [c3, c4, c5]; ring)

end

end TwoComponentUniqueness
```

```lean
#print axioms TwoComponentUniqueness.decouplings_differ_by_block_unitary
#print axioms TwoComponentUniqueness.decouples_of_posDef
#print axioms TwoComponentUniqueness.same_positive_energy_projector
#print axioms TwoComponentUniqueness.energy_ordering_needed
```

```
'TwoComponentUniqueness.decouplings_differ_by_block_unitary' depends on axioms: [propext, Classical.choice, Quot.sound]
'TwoComponentUniqueness.decouples_of_posDef' depends on axioms: [propext, Classical.choice, Quot.sound]
'TwoComponentUniqueness.same_positive_energy_projector' depends on axioms: [propext, Classical.choice, Quot.sound]
'TwoComponentUniqueness.energy_ordering_needed' depends on axioms: [propext, Classical.choice, Quot.sound]
```

### How the proof follows the derivation

`trace_eq_sum_expect` is the column formula for the trace. `coupling_eq_zero` applies it twice, to $h$ with $X$ and to $g$ with $X^\dagger$. The rewriting of `e1` is the cyclic step, and `linarith` finds the contradiction between the two signs.

In `decouplings_differ_by_block_unitary`, `key` is $D_1W=WD_2$ and `uni` is $W^\dagger W=1$. The hypotheses `k11` to `k22` are the four block relations in the order above. The steps `hb` and `hc` remove $b$ and $c$, the latter with both signs reversed. The last two lines multiply by $u^\dagger$ and $v^\dagger$. `same_positive_energy_projector` is the projector calculation.

### What fails without the energy ordering

Take $H=\mathrm{diag}(1,-1)$, $U_1=1$ and let $U_2=S$ exchange the two components. Both unitaries leave $H$ block diagonal, but $S^\dagger HS=\mathrm{diag}(-1,1)$. The upper blocks are $1$ and $-1$, which no unitary can relate, and $U_1^\dagger U_2=S$ is purely off-diagonal. `energy_ordering_needed` proves this behaviour of $S$ for blocks of any nonzero size. Block diagonality alone therefore does not fix the two-component Hamiltonian up to a unitary. The theorem excludes this case by assuming that both schemes put the electronic states in the upper block.

### A two-level instance

Let

$$H=\begin{pmatrix}7&24\\24&-7\end{pmatrix},\qquad U_1=\frac15\begin{pmatrix}4&-3\\3&4\end{pmatrix},\qquad U_2=\frac15\begin{pmatrix}4i&-3\\3i&4\end{pmatrix}.$$

The vector $(4,3)/5$ has eigenvalue $25$, since $7\cdot4+24\cdot3=100$ and $24\cdot4-7\cdot3=75$. Likewise $(-3,4)/5$ has eigenvalue $-25$. Both unitaries thus give $h_k=25$ and $g_k=-25$, and `decouples_witness` checks that they satisfy every condition of the predicate with $\mu=0$. By hand, $U_1^\dagger U_2=\mathrm{diag}(i,1)$, so $u=i$ and $u^\dagger\,25\,u=25$.

Here $U_1$ has the X2C form: the ratio of small to large component is $R=3/4$, and the normalisation factor is $(1+R^2)^{-1/2}=4/5$.

### In a calculation

To compare two implementations, express both transformations in the same orthonormal basis and test the relation directly. With `m` now the number of large-component functions, in NumPy:

```python
W = U1.conj().T @ U2
u = W[:m, :m]
print(np.linalg.norm(W[:m, m:]))
print(np.linalg.norm(h2 - u.conj().T @ h1 @ u))
```

Both numbers should be at rounding level, the second one relative to the norm of `h1`. An entry-by-entry comparison of `h1` and `h2` can report a difference even when both codes are correct.

The same block algebra, on paper, covers one-electron properties: if an operator $A$ is transformed with each scheme's own $U_k$, the upper blocks obey $a_2=u^\dagger a_1u$. Combining $h_1$ with a property matrix from the other scheme in general loses this consistency unless the change of basis $u$ is taken into account.

### Scope

The theorem concerns a finite one-electron matrix and two decouplings that are exact for that same matrix. It does not formalise the BSS or X2C algorithms; that each yields such a unitary is an assumption here. A BSS transformation truncated at finite order generally leaves some coupling between the blocks and so does not satisfy `block`. Non-orthogonal basis sets must be orthonormalised first, and the two-electron interaction is not part of the model.
